import Mathlib

/-!
# Adiabatic connection at fixed density in the asymmetric Hubbard dimer

Two electrons occupy an asymmetric Hubbard dimer with hopping matrix element −ts and on-site repulsion Us, which is scaled by the coupling strength lam. Along the adiabatic connection the site occupations stay fixed at 1+p and 1−p. For a normalised singlet with positive amplitudes, let a and c be those for both electrons on site 1 and on site 2, and put s = (a+c)², y = 1−s and q = √(1−p²−y²). The probability of double occupation is g = (s+p²/s)/2, and the kinetic energy is −2·ts·q. At each coupling, y minimises f = −2·ts·q + lam·Us·g; at zero coupling, y = 0. The adiabatic-connection integrand is the interaction energy Us·g minus the Hartree energy, taken as Us·(1+p²). Wsym denotes its closed form, whose value at y = 0 is the exchange energy −Us·(1+p²)/2.
-/

open Real

namespace AdiabaticConnectionAtFixedDensityIn

/-- For nonzero denominators, the coupling lam = 4·ts·y·s²/[Us·q·(s² − p²)] satisfies 2·ts·y/q = (lam·Us/2)(1 − p²/s²), which is the stationarity condition for f with respect to y at fixed density. -/
theorem coupling_satisfies_stationarity_condition (y p ts Us q s lam : ℝ) (hy : 0 < y) (hp : 0 < p) (hts : 0 < ts) (hUs : 0 < Us)
    (hne : Us * q * (s ^ 2 - p ^ 2) ≠ 0) (hne1 : q ≠ 0) (hne2 : s ^ 2 ≠ 0)
    (eq : q = √(1 - p ^ 2 - y ^ 2)) (es : s = 1 - y)
    (elam : lam = 4 * ts * y * s ^ 2 / (Us * q * (s ^ 2 - p ^ 2))) :
    2 * ts * y / q = lam * Us / 2 * (1 - p ^ 2 / s ^ 2) := by
  subst elam es eq
  grind

/-- The interaction energy Us·g minus the Hartree energy Us·(1 + p²) equals Wsym, the exchange energy −Us·(1 + p²)/2 minus (Us·y/2)(1 − p²/s). -/
theorem interaction_minus_hartree_energy_closed_form (y p Us s Wsym g : ℝ) (hy : 0 < y) (hp : 0 < p) (hUs : 0 < Us) (hne : s ≠ 0)
    (es : s = 1 - y) (eWsym : Wsym = (-Us) * (1 + p ^ 2) / 2 - Us * y / 2 * (1 - p ^ 2 / s))
    (eg : g = (s + p ^ 2 / s) / 2) :
    Us * g - Us * (1 + p ^ 2) = Wsym := by
  subst eg eWsym es
  field_simp
  ring

/-- At fixed p, the derivative of the double-occupation probability g = (s + p²/s)/2 with respect to y, where s = 1 − y ≠ 0, is −(1 − p²/s²)/2. -/
theorem double_occupation_derivative_in_y (y p s : ℝ) (hy : 0 < y) (hp : 0 < p) (hne : 1 - y ≠ 0) (hne1 : s ^ 2 ≠ 0)
    (es : s = 1 - y) :
    deriv (fun y ↦ (1 - y + p ^ 2 / (1 - y)) / 2) y = (-(1 - p ^ 2 / s ^ 2)) / 2 := by
  subst es
  have hder : HasDerivAt (fun y ↦ (1 - y + p ^ 2 / (1 - y)) / 2) _ y :=
    (((hasDerivAt_id' _).const_sub 1).fun_add ((hasDerivAt_const _ (p ^ 2)).fun_div ((hasDerivAt_id' _).const_sub 1) hne)).div_const 2
  rw [hder.deriv]
  ring

/-- The expression −Us²(1 − p²/s²)²/{4[2·ts·(1 − p²)/q³ + lam·Us·p²/s³]} for the slope of the integrand with respect to lam reduces at lam = 0, y = 0, s = 1 to −Us²(√(1 − p²))⁵/(8·ts), provided the denominators are nonzero. -/
theorem integrand_slope_formula_at_zero_coupling (p ts Us : ℝ) (hp : 0 < p) (hts : 0 < ts) (hUs : 0 < Us)
    (hne : 4 * (2 * ts * (1 - p ^ 2) / (√(1 - p ^ 2 - 0 ^ 2)) ^ 3 + 0 * Us * p ^ 2 / (1 - 0) ^ 3) ≠ 0)
    (hne1 : (1 - 0) ^ 2 ≠ 0) (hne2 : (√(1 - p ^ 2 - 0 ^ 2)) ^ 3 ≠ 0) (hne3 : (1 - 0) ^ 3 ≠ 0) :
    (-Us ^ 2) * (1 - p ^ 2 / (1 - 0) ^ 2) ^ 2 / (4 * (2 * ts * (1 - p ^ 2) / (√(1 - p ^ 2 - 0 ^ 2)) ^ 3 + 0 * Us * p ^ 2 / (1 - 0) ^ 3)) = (-Us ^ 2) * (√(1 - p ^ 2)) ^ 5 / (8 * ts) := by
  grind

end AdiabaticConnectionAtFixedDensityIn
